import Mathlib

/-!
# Modulated radical density above a wafer under a gas layer of finite height

Fluorine radicals diffuse steadily through a gas layer to a flat silicon wafer that consumes them. The open silicon fraction of the wafer varies along the surface as a cosine with wavenumber q, and this modulates the radical density in the gas with the same wavenumber. The height z is measured upward from the wafer at z = 0, and Hs is the height at which the gas layer ends.

The amplitude of the density modulation depends on z. Its profile is taken as given, up to a constant factor: cosh(q(Hs − z)) if the top of the layer delivers a fixed flux of radicals, and sinh(q(Hs − z)) if the top holds a fixed radical density. The quantity computed is the relative decay rate at the wafer: minus the derivative of the profile with respect to z at z = 0, divided by the profile's value there.
-/

open Real

namespace ModulatedRadicalDensityAboveAWafer

/-- For the fixed-flux profile cosh(q(Hs − z)), the relative decay rate with height at the wafer is q tanh(q Hs). -/
theorem decay_rate_at_wafer_for_fixed_flux_top (q Hs : ℝ) (hq : 0 < q) (hHs : 0 < Hs) :
    (-deriv (fun z ↦ cosh (q * (Hs - z))) 0) / cosh (q * (Hs - 0)) = q * tanh (q * Hs) := by
  have hder : HasDerivAt (fun z ↦ cosh (q * (Hs - z))) _ 0 :=
    (((hasDerivAt_id' _).const_sub Hs).const_mul q).cosh
  rw [hder.deriv]
  simp only [Real.sinh_eq, Real.cosh_eq, Real.tanh_eq_sinh_div_cosh]
  field_simp
  ring

/-- For the fixed-density profile sinh(q(Hs − z)), the relative decay rate with height at the wafer is q / tanh(q Hs), that is, q coth(q Hs). -/
theorem decay_rate_at_wafer_for_fixed_density_top (q Hs : ℝ) (hq : 0 < q) (hHs : 0 < Hs) (hne : sinh (q * (Hs - 0)) ≠ 0) :
    (-deriv (fun z ↦ sinh (q * (Hs - z))) 0) / sinh (q * (Hs - 0)) = q / tanh (q * Hs) := by
  have hder : HasDerivAt (fun z ↦ sinh (q * (Hs - z))) _ 0 :=
    (((hasDerivAt_id' _).const_sub Hs).const_mul q).sinh
  rw [hder.deriv]
  simp only [Real.sinh_eq, Real.cosh_eq, Real.tanh_eq_sinh_div_cosh]
  field_simp
  ring

end ModulatedRadicalDensityAboveAWafer
